import Mathlib

/-!
# Gap between edges in two patterned layers: error decomposition and sensitivity

Two layers are patterned on a wafer; positions and displacements count positive rightward. The features in layers 1, 2 have design centres C1, C2 and design widths W1, W2. An edge's placement error is its process part (the mean at fixed process conditions: mR for a right edge, mL for a left) plus a local error (l1, l2 for the chosen edges). The centre shifts u1, u2 are each feature's (mR + mL)/2, the width errors d1, d2 its mR − mL. The signed gaps gapF and gapE run from feature 1's right edge to feature 2's left and right edge, respectively. Standard deviations across sites are so for the overlay error u2 − u1; sa, sb for d1, d2; sp, sq for l1, l2. V7 is the gap variance, whose formula for uncorrelated errors is taken as given.
-/

open Real

namespace GapBetweenEdgesInTwoPatterned

/-- The process part of the right edge's error equals the centre shift plus half the width error. -/
theorem right_edge_process_error_eq_shift_add_half_width_error (mR mL : ℝ) :
    (mR + mL) / 2 + (mR - mL) / 2 = mR := by
  ring

/-- The process part of the left edge's error equals the centre shift minus half the width error. -/
theorem left_edge_process_error_eq_shift_sub_half_width_error (mR mL : ℝ) :
    (mR + mL) / 2 - (mR - mL) / 2 = mL := by
  ring

/-- The gap between facing edges equals its design value C2 − C1 − (W1 + W2)/2, plus the overlay error, minus half the sum of the width errors, plus the difference l2 − l1 of the local errors. -/
theorem facing_edges_gap_decomposition (u1 u2 d1 d2 l1 l2 C1 C2 W1 W2 gapF : ℝ) (hW1 : 0 < W1) (hW2 : 0 < W2)
    (egapF : gapF = C2 + u2 - (W2 + d2) / 2 + l2 - (C1 + u1 + (W1 + d1) / 2 + l1)) :
    gapF = C2 - C1 - (W1 + W2) / 2 + (u2 - u1) - (d1 + d2) / 2 - l1 + l2 := by
  subst egapF
  ring

/-- The gap between the two right edges, as in an enclosure, equals its design value C2 − C1 + (W2 − W1)/2, plus the overlay error, plus half the difference d2 − d1 of the width errors, plus the difference l2 − l1 of the local errors. -/
theorem same_side_edges_gap_decomposition (u1 u2 d1 d2 l1 l2 C1 C2 W1 W2 gapE : ℝ) (hW1 : 0 < W1) (hW2 : 0 < W2)
    (egapE : gapE = C2 + u2 + (W2 + d2) / 2 + l2 - (C1 + u1 + (W1 + d1) / 2 + l1)) :
    gapE = C2 - C1 + (W2 - W1) / 2 + (u2 - u1) + (d2 - d1) / 2 - l1 + l2 := by
  subst egapE
  ring

/-- The logarithmic sensitivity sa · ∂(ln √V7)/∂sa of the gap's standard deviation to that of the layer 1 width error, with the other four standard deviations fixed, equals that error's share (sa²/4)/V7 of the gap variance. -/
theorem log_sensitivity_to_width_error_eq_variance_share (so sa sb sp sq V7 : ℝ) (hso : 0 < so) (hsa : 0 < sa) (hsb : 0 < sb) (hsp : 0 < sp)
    (hsq : 0 < sq) (eV7 : V7 = so ^ 2 + (sa ^ 2 + sb ^ 2) / 4 + sp ^ 2 + sq ^ 2) :
    sa * deriv (fun sa ↦ log (√(so ^ 2 + (sa ^ 2 + sb ^ 2) / 4 + sp ^ 2 + sq ^ 2))) sa = sa ^ 2 / 4 / V7 := by
  subst eV7
  have hder : HasDerivAt (fun sa ↦ log (√(so ^ 2 + (sa ^ 2 + sb ^ 2) / 4 + sp ^ 2 + sq ^ 2))) _ sa :=
    ((((((((hasDerivAt_id' _).fun_pow 2).add_const (sb ^ 2)).div_const 4).const_add (so ^ 2)).add_const (sp ^ 2)).add_const (sq ^ 2)).sqrt (by positivity)).log (by positivity)
  rw [hder.deriv]
  field_simp
  rw [Real.sq_sqrt (by positivity)]
  ring

end GapBetweenEdgesInTwoPatterned
